import Mathlib

/-!
# Linear tetrahedron density of states: middle branch, merging corners and a parabolic band top

A band is interpolated linearly between the corner energies e₁<e₂<e₃<e₄ of a tetrahedron filling a fraction f of the Brillouin zone. n(E) counts its states below E, without spin, and g=dn/dE. Write p=e₂−e₁, q=e₃−e₂, r=e₄−e₃, u=E−e₂. For e₂<E<e₃ (the middle branch), the region below E is a tetrahedron with apex at corner 1 minus an excess tetrahedron with apex at corner 2. With w=e₄−e₁, the scaled variables are x=(E−e₁)/w, a=(e₂−e₁)/w, b=(e₃−e₁)/w, and the scaled density is Φ=wg/f.

The last theorem concerns a parabolic band E=−Ak² on a cubic mesh of spacing h containing k=0, each cube cut into six tetrahedra around its outward body diagonal. For a depth ε below the band top, s=ε/(Ah²). For s≤1, the interpolated band's region above −ε is an octahedron of volume 4h³s³/3; the parabola's is a sphere of volume 4πh³(√s)³/3.
-/

open Real

namespace LinearTetrahedronDensityOfStatesMiddle

/-- On the middle branch, the volume fraction of the tetrahedron at corner 1 minus that of the excess at corner 2, which gives n/f, equals the cubic [p² + 3pu + 3u² − (p+2q+r)u³/(q(q+r))] / ((p+q)(p+q+r)). -/
theorem middle_branch_state_count_as_cubic (p q r u : ℝ) (hp : 0 < p) (hq : 0 < q) (hr : 0 < r) (hu : 0 < u) :
    (u + p) ^ 3 / (p * (p + q) * (p + q + r)) - u ^ 3 / (p * q * (q + r)) = (p ^ 2 + 3 * p * u + 3 * u ^ 2 - (p + 2 * q + r) * u ^ 3 / (q * (q + r))) / ((p + q) * (p + q + r)) := by
  field_simp
  ring

/-- At u = q(q+r)/(p+2q+r), the middle-branch expression for g/f takes the value 3/(p+2q+r), that is, 3/((e₄−e₁)+(e₃−e₂)). -/
theorem middle_branch_density_value_at_peak_position (p q r : ℝ) (hp : 0 < p) (hq : 0 < q) (hr : 0 < r) :
    (3 * p + 6 * (q * (q + r) / (p + 2 * q + r)) - 3 * (p + 2 * q + r) * (q * (q + r) / (p + 2 * q + r)) ^ 2 / (q * (q + r))) / ((p + q) * (p + q + r)) = 3 / (p + 2 * q + r) := by
  field_simp
  ring

/-- When the two lowest corner energies coincide (a = 0), the middle-branch expression for Φ equals 6x/b − 3(1+b)x²/b². -/
theorem scaled_density_when_two_lowest_corners_merge (x b : ℝ) (hx : 0 < x) (hb : 0 < b) (hne : (b - 0) * (1 - 0) ≠ 0) :
    (3 * 0 + 6 * (x - 0) - 3 * (b + 1 - 0) * (x - 0) ^ 2 / ((b - 0) * (1 - 0))) / b = 6 * x / b - 3 * (1 + b) * x ^ 2 / b ^ 2 := by
  ring

/-- At fixed x and b, the derivative of the middle-branch expression for Φ with respect to a, taken at a = 0, is −(3/b)[1 − 2(1+b)x/b + (1+b+b²)x²/b²]. -/
theorem scaled_density_derivative_in_lowest_corner_splitting (x b : ℝ) (hx : 0 < x) (hb : 0 < b) (hne : (b - 0) * (1 - 0) ≠ 0) :
    deriv (fun a ↦ (3 * a + 6 * (x - a) - 3 * (b + 1 - a) * (x - a) ^ 2 / ((b - a) * (1 - a))) / b) 0 = (-(3 / b)) * (1 - 2 * (1 + b) * x / b + (1 + b + b ^ 2) * x ^ 2 / b ^ 2) := by
  have hder : HasDerivAt (fun a ↦ (3 * a + 6 * (x - a) - 3 * (b + 1 - a) * (x - a) ^ 2 / ((b - a) * (1 - a))) / b) _ 0 :=
    ((((hasDerivAt_id' _).const_mul 3).fun_add (((hasDerivAt_id' _).const_sub x).const_mul 6)).fun_sub (((((hasDerivAt_id' _).const_sub (b + 1)).const_mul 3).fun_mul (((hasDerivAt_id' _).const_sub x).fun_pow 2)).fun_div (((hasDerivAt_id' _).const_sub b).fun_mul ((hasDerivAt_id' _).const_sub 1)) (by positivity))).div_const b
  rw [hder.deriv]
  grind

/-- The ratio of the octahedron's volume 4s³/3 to the sphere's volume 4π(√s)³/3, both in units of h³, is (√s)³/π. -/
theorem octahedron_to_sphere_volume_ratio (s : ℝ) (hs : 0 < s) :
    4 * s ^ 3 / 3 / (4 * π * (√s) ^ 3 / 3) = (√s) ^ 3 / π := by
  grind

end LinearTetrahedronDensityOfStatesMiddle
